import Mathlib

/-!
# Ferroelectric domain under a charged tip: surface potential and depolarisation energy

A charged tip reverses the polarisation in part of a uniaxial ferroelectric crystal, whose polar axis is normal to its surface. The tip is modelled as a point charge q at height hh above the surface, and rho is the lateral distance from the tip axis. The relative permittivities are e1 across the polar axis and e3 along it. Potentials are given in units of q/(4πε₀).

The reversed domain is a slender half of a prolate ellipsoid with radius r at the surface and length l into the crystal. The surface stays at the potential set by the tip. The depolarisation energy is then g·Lv·r⁴/l, with Lv = ln(2l/(gs·r)) − 1, gs = √(e3/e1) and g = 4πPₛ²/(3ε₀·e1), where Pₛ is the magnitude of the polarisation.
-/

open Real

namespace FerroelectricDomainUnderAChargedTip

/-- At the crystal surface, the potential of the point charge and its image charge equals the potential given by the expression for the inside of the crystal. -/
theorem tip_potential_continuous_at_surface (rho hh e1 e3 : ℝ) (hrho : 0 < rho) (hhh : 0 < hh) (he1 : 0 < e1) (he3 : 0 < e3)
    (hne : √(rho ^ 2 + (0 + hh) ^ 2) ≠ 0) (hne1 : √(rho ^ 2 + (0 - hh) ^ 2) ≠ 0)
    (hne2 : √(rho ^ 2 + (hh + 0 / √(e3 / e1)) ^ 2) ≠ 0) :
    1 / √(rho ^ 2 + (0 + hh) ^ 2) - (√(e1 * e3) - 1) / (√(e1 * e3) + 1) / √(rho ^ 2 + (0 - hh) ^ 2) = 2 / (1 + √(e1 * e3)) / √(rho ^ 2 + (hh + 0 / √(e3 / e1)) ^ 2) := by
  grind

/-- The derivative of the depolarisation energy with respect to the domain length, at fixed radius and with the logarithm varying with shape, is −g(Lv − 1)r⁴/l². -/
theorem deriv_depolarisation_energy_length (r l g gs Lv : ℝ) (hr : 0 < r) (hl : 0 < l) (hg : 0 < g) (hgs : 0 < gs)
    (eLv : Lv = log (2 * l / (gs * r)) - 1) :
    deriv (fun l ↦ g * (log (2 * l / (gs * r)) - 1) * r ^ 4 / l) l = (-g) * (Lv - 1) * r ^ 4 / l ^ 2 := by
  subst eLv
  have hder : HasDerivAt (fun l ↦ g * (log (2 * l / (gs * r)) - 1) * r ^ 4 / l) _ l :=
    (((((((hasDerivAt_id' _).const_mul 2).div_const (gs * r)).log (by positivity)).sub_const 1).const_mul g).mul_const (r ^ 4)).fun_div (hasDerivAt_id' _) (by positivity)
  rw [hder.deriv]
  field_simp
  ring

/-- The derivative of the depolarisation energy with respect to the domain radius, at fixed length and with the logarithm varying with shape, is g(4Lv − 1)r³/l. -/
theorem deriv_depolarisation_energy_radius (r l g gs Lv : ℝ) (hr : 0 < r) (hl : 0 < l) (hg : 0 < g) (hgs : 0 < gs)
    (eLv : Lv = log (2 * l / (gs * r)) - 1) :
    deriv (fun r ↦ g * (log (2 * l / (gs * r)) - 1) * r ^ 4 / l) r = g * (4 * Lv - 1) * r ^ 3 / l := by
  subst eLv
  have hder : HasDerivAt (fun r ↦ g * (log (2 * l / (gs * r)) - 1) * r ^ 4 / l) _ r :=
    ((((((hasDerivAt_const _ (2 * l)).fun_div ((hasDerivAt_id' _).const_mul gs) (by positivity)).log (by positivity)).sub_const 1).const_mul g).fun_mul ((hasDerivAt_id' _).fun_pow 4)).div_const l
  rw [hder.deriv]
  field_simp
  ring

end FerroelectricDomainUnderAChargedTip
